import Mathlib

/-!
# Spin-coupling factors of one-electron coupling coefficients in the unitary group approach

The generator E_ij moves an electron from orbital j to orbital i, preserving spin. Basis states are coupled orbital by orbital in steps 0 (empty), 1 (one electron, spin raised by ½), 2 (one electron, spin lowered by ½) and 3 (doubly occupied). Matrix elements of E_ij (i < j) factorise into a tail value at i, inside values, and a head value at j. With A(b,x,y) = √((b+x)/(b+y)), the tail values for (bra, ket) steps (3,1) and (3,2) are A(b,1,0) and A(b,1,2).

The variables b and p are twice the ket's total spin of the first k and first k−1 orbitals. S_k is the spin operator of the first k orbitals, s_k that of orbital k (ħ = 1). The variables lamp and mup are the elements ⟨30|E_{k,k+1}|12⟩ and ⟨30|E_{k,k+1}|21⟩, labelled by steps k and k+1; their values √((p+2)/(p+1)) and √(p/(p+1)) are premises.
-/

open Real

namespace SpinCouplingFactorsOfOneElectron

/-- For b > 0, take the inside segment with bra and ket both in step 1 and the bra's spin ½ above the ket's. The product of its three Clebsch–Gordan coefficients at highest spin projection, with the fermion exchange sign, equals −1. -/
theorem inside_segment_one_one_clebsch_gordan_product_eq_neg_one (b : ℝ) (hb : 0 < b) (hne : 2 * (b - 1) + 2 ≠ 0) :
    (-√((b + 1 + (b + 1)) / (2 * b + 2))) * √((b - 1 + 1 + b) / (2 * (b - 1) + 2)) * √((b - 1 + 1 + b) / (2 * (b - 1) + 2)) = -1 := by
  grind

/-- For p > 0 and step 1 in orbital k, where twice the spin goes from p to p+1, the eigenvalue expression for 2 S_{k−1}·s_k = S_k² − S_{k−1}² − 3/4 equals p/2. -/
theorem spin_scalar_product_for_raising_step (p : ℝ) (hp : 0 < p) :
    (p + 1) * (p + 3) / 4 - p * (p + 2) / 4 - 3 / 4 = p / 2 := by
  ring

/-- For p > 0 and step 2 in orbital k, where twice the spin goes from p to p−1, the eigenvalue expression for 2 S_{k−1}·s_k = S_k² − S_{k−1}² − 3/4 equals −(p+2)/2. -/
theorem spin_scalar_product_for_lowering_step (p : ℝ) (hp : 0 < p) :
    (p - 1) * (p + 1) / 4 - p * (p + 2) / 4 - 3 / 4 = (-(p + 2)) / 2 := by
  ring

/-- For p > 0, the tail value A(p+1,1,0) of the segment (3,1) equals lamp = √((p+2)/(p+1)), the element of the adjacent generator for 12 → 30. -/
theorem tail_value_three_one_eq_adjacent_element (p lamp : ℝ) (hp : 0 < p) (elamp : lamp = √((p + 2) / (p + 1))) :
    √((p + 1 + 1) / (p + 1)) = lamp := by
  subst elamp
  ring

/-- For p > 0, the tail value A(p−1,1,2) of the segment (3,2) equals mup = √(p/(p+1)), the element of the adjacent generator for 21 → 30. -/
theorem tail_value_three_two_eq_adjacent_element (p mup : ℝ) (hp : 0 < p) (hne : p - 1 + 2 ≠ 0) (emup : mup = √(p / (p + 1))) :
    √((p - 1 + 1) / (p - 1 + 2)) = mup := by
  subst emup
  ring

end SpinCouplingFactorsOfOneElectron
